import Mathlib

/-!
# Orbital-resolved (T+) versus globally scaled (T*) triples corrections

Each unit (orbital, orbital class or fragment) of a closed-shell system carries shares of the MP2, MP2-F12 and (T) correlation energies, with totals M, F, T. The (T+) correction E⁺ sums the (T) shares, each scaled by its unit's factor; the (T*) correction is E* = FT/M. The totals are additive over infinitely separated fragments.

For units 1, 2, 3: m1, m2, m3 are minus the MP2 shares; q1, q2, q3 are the factors, MP2-F12 share over MP2 share; r1, r2, r3 are (T) share over MP2 share. All are assumed positive. Thus Σmqr = −E⁺ and (Σmq)(Σmr)/Σm = −E*.

For two orbital classes σ and π, in this order: x1, x2 are the signed MP2 shares, x3, x4 the signed (T) shares, and gs, gp the factors inferred from x5 = F and x6 = E⁺.
-/

open Real

namespace OrbitalResolvedTVersusGloballyScaled

/-- For three units, E* − E⁺ equals the sum over pairs i < j of mi·mj·(qi − qj)·(ri − rj), divided by m1 + m2 + m3. -/
theorem t_star_minus_t_plus_eq_pair_sum (m1 m2 m3 q1 q2 q3 r1 r2 r3 : ℝ) (hm1 : 0 < m1) (hm2 : 0 < m2) (hm3 : 0 < m3)
    (hq1 : 0 < q1) (hq2 : 0 < q2) (hq3 : 0 < q3) (hr1 : 0 < r1) (hr2 : 0 < r2) (hr3 : 0 < r3) :
    m1 * q1 * r1 + m2 * q2 * r2 + m3 * q3 * r3 - (m1 * q1 + m2 * q2 + m3 * q3) * (m1 * r1 + m2 * r2 + m3 * r3) / (m1 + m2 + m3) = (m1 * m2 * (q1 - q2) * (r1 - r2) + m1 * m3 * (q1 - q3) * (r1 - r3) + m2 * m3 * (q2 - q3) * (r2 - r3)) / (m1 + m2 + m3) := by
  field_simp
  ring

/-- If three units have the same factor q1, then −E* equals q1 times minus the total (T) energy, which is −E⁺. -/
theorem t_star_eq_t_plus_of_equal_factors (m1 m2 m3 q1 r1 r2 r3 : ℝ) (hm1 : 0 < m1) (hm2 : 0 < m2) (hm3 : 0 < m3) (hq1 : 0 < q1)
    (hr1 : 0 < r1) (hr2 : 0 < r2) (hr3 : 0 < r3) :
    (m1 * q1 + m2 * q1 + m3 * q1) * (m1 * r1 + m2 * r2 + m3 * r3) / (m1 + m2 + m3) = q1 * (m1 * r1 + m2 * r2 + m3 * r3) := by
  field_simp

/-- For separated fragments A and B taken as units 1 and 2, E*(A) + E*(B) − E*(AB) equals −m1·m2·(q1 − q2)·(r1 − r2)/(m1 + m2). -/
theorem t_star_additivity_defect_of_two_fragments (m1 m2 q1 q2 r1 r2 : ℝ) (hm1 : 0 < m1) (hm2 : 0 < m2) (hq1 : 0 < q1) (hq2 : 0 < q2)
    (hr1 : 0 < r1) (hr2 : 0 < r2) :
    (m1 * q1 + m2 * q2) * (m1 * r1 + m2 * r2) / (m1 + m2) - m1 * q1 * r1 - m2 * q2 * r2 = (-m1) * m2 * (q1 - q2) * (r1 - r2) / (m1 + m2) := by
  field_simp
  ring

/-- If the determinant x1·x4 − x2·x3 is nonzero, the MP2 shares of the σ and π classes, scaled by the factors gs and gp from Cramer's rule, add up to the MP2-F12 total F. -/
theorem inferred_factors_reproduce_mp2_f12_total (x1 x2 x3 x4 x5 x6 gp gs : ℝ) (hne : x1 * x4 - x2 * x3 ≠ 0)
    (egp : gp = (x1 * x6 - x3 * x5) / (x1 * x4 - x2 * x3))
    (egs : gs = (x4 * x5 - x2 * x6) / (x1 * x4 - x2 * x3)) :
    x1 * gs + x2 * gp = x5 := by
  subst egs egp
  field_simp
  ring

/-- If the determinant x1·x4 − x2·x3 is nonzero, the (T) shares of the σ and π classes, scaled by the factors gs and gp from Cramer's rule, add up to the (T+) total E⁺. -/
theorem inferred_factors_reproduce_t_plus_total (x1 x2 x3 x4 x5 x6 gp gs : ℝ) (hne : x1 * x4 - x2 * x3 ≠ 0)
    (egp : gp = (x1 * x6 - x3 * x5) / (x1 * x4 - x2 * x3))
    (egs : gs = (x4 * x5 - x2 * x6) / (x1 * x4 - x2 * x3)) :
    x3 * gs + x4 * gp = x6 := by
  subst egs egp
  grind

end OrbitalResolvedTVersusGloballyScaled
